import Mathlib

/-!
# Temperature rise and end heat flow of a filament in an oxide sleeve

A conducting filament of length L, radius a and cross-sectional area A = πa² joins two electrodes at x = ±L/2. An oxide sleeve surrounds it out to radius b. The electrodes and the outer sleeve surface are held at the same temperature, and θ(x) is the filament's temperature rise above it. The state is steady, one temperature describes each cross-section, and heat crosses the sleeve radially. The heating per volume q and the filament's thermal conductivity k are constant along the filament; ko is the thermal conductivity of the sleeve.

The sleeve carries away the heat g·θ per unit time and unit length, with g = 2π·ko/ln(b/a). The thermal healing length s is defined by s² = k·A/g. The temperature profile is θ(x) = (q·s²/k)·(1 − cosh(x/s)/cosh(L/(2s))).
-/

open Real

namespace TemperatureRiseAndEndHeatFlow

/-- The squared healing length k·πa²/g, with g = 2π·ko/ln(b/a), equals a²·k·ln(b/a)/(2ko). -/
theorem healing_length_sq_from_geometry (k a b ko : ℝ) (hk : 0 < k) (ha : 0 < a) (hb : 0 < b) (hko : 0 < ko)
    (hne : 2 * π * ko / log (b / a) ≠ 0) (hne1 : log (b / a) ≠ 0) :
    k * π * a ^ 2 / (2 * π * ko / log (b / a)) = a ^ 2 * k * log (b / a) / (2 * ko) := by
  field_simp

/-- The temperature rise given by the profile is zero at the electrode at x = L/2. -/
theorem temperature_rise_zero_at_electrode (L s q k : ℝ) (hL : 0 < L) (hs : 0 < s) (hq : 0 < q) (hk : 0 < k) :
    q * s ^ 2 / k * (1 - cosh (L / 2 / s) / cosh (L / (2 * s))) = 0 := by
  field_simp
  ring

/-- At the mid-point x = 0, the profile gives the temperature rise (q·s²/k)·(1 − 1/cosh(L/(2s))). -/
theorem temperature_rise_at_midpoint (L s q k : ℝ) (hL : 0 < L) (hs : 0 < s) (hq : 0 < q) (hk : 0 < k) :
    q * s ^ 2 / k * (1 - cosh (0 / s) / cosh (L / (2 * s))) = q * s ^ 2 / k * (1 - 1 / cosh (L / (2 * s))) := by
  norm_num

/-- For the given profile, the conductive heat flow −k·A·dθ/dx at x = L/2, which enters the electrode there, equals q·A·s·tanh(L/(2s)). -/
theorem heat_flow_into_electrode (L s q k A : ℝ) (hL : 0 < L) (hs : 0 < s) (hq : 0 < q) (hk : 0 < k) (hA : 0 < A) :
    (-k) * A * deriv (fun x ↦ q * s ^ 2 / k * (1 - cosh (x / s) / cosh (L / (2 * s)))) (L / 2) = q * A * s * tanh (L / (2 * s)) := by
  have hder : HasDerivAt (fun x ↦ q * s ^ 2 / k * (1 - cosh (x / s) / cosh (L / (2 * s)))) _ (L / 2) :=
    ((((hasDerivAt_id' _).div_const s).cosh.div_const (cosh (L / (2 * s)))).const_sub 1).const_mul (q * s ^ 2 / k)
  rw [hder.deriv]
  rw [Real.tanh_eq_sinh_div_cosh]
  field_simp

end TemperatureRiseAndEndHeatFlow
